import Mathlib

/-!
# Breit–Rabi levels of a hydrogen-like ion: zero-field energies, stretched states and g_F

A hydrogen-like ion with electron angular momentum j = 1/2 and nuclear spin s sits in a uniform magnetic field b. Its Hamiltonian is As·(I·J) + ge1·b·Jz − gn·b·Iz, where As is the hyperfine constant, ge1 = g_j·μ_B and gn = g_I′·μ_N, with g_I′ the shielded nuclear g-factor. D = As·(s+1/2) is the zero-field splitting, M the z-projection of the total angular momentum F, and xs = (ge1+gn)·b/D the reduced field.

Taken as given are the Breit–Rabi energies
E± = −D/(2(2s+1)) − gn·b·M ± (D/2)·√(1+4M·xs/(2s+1)+xs²)
and the energies sD/(2s+1) ± (ge1/2−s·gn)·b of the stretched states M = ±(s+1/2).

For the multiplets F = s+1/2 and F = s−1/2 respectively, gFp and gFm denote g_F·μ_B, and Kp and Km denote F(F+1). The parameters s, M, D, ge1, gn and b are assumed positive, except that b is zero in zero-field statements.
-/

open Real

namespace BreitRabiLevelsOfAHydrogen

/-- At zero field the Breit–Rabi energy E₊ equals As·s/2, the hyperfine energy of the multiplet F = s+1/2. -/
theorem upper_level_at_zero_field (s M D ge1 gn As : ℝ) (hs : 0 < s) (hM : 0 < M) (hD : 0 < D) (hge1 : 0 < ge1)
    (hgn : 0 < gn) (eAs : As = D / (s + 1 / 2)) :
    (-D) / (2 * (2 * s + 1)) - gn * 0 * M + D / 2 * √(1 + 4 * M * ((ge1 + gn) * 0 / D) / (2 * s + 1) + ((ge1 + gn) * 0 / D) ^ 2) = As * s / 2 := by
  subst eAs
  grind

/-- At zero field the Breit–Rabi energy E₋ equals −As·(s+1)/2, the hyperfine energy of the multiplet F = s−1/2. -/
theorem lower_level_at_zero_field (s M D ge1 gn As : ℝ) (hs : 0 < s) (hM : 0 < M) (hD : 0 < D) (hge1 : 0 < ge1)
    (hgn : 0 < gn) (eAs : As = D / (s + 1 / 2)) :
    (-D) / (2 * (2 * s + 1)) - gn * 0 * M - D / 2 * √(1 + 4 * M * ((ge1 + gn) * 0 / D) / (2 * s + 1) + ((ge1 + gn) * 0 / D) ^ 2) = (-As) * (s + 1) / 2 := by
  subst eAs
  grind

/-- The energy of the stretched state M = s+1/2 equals the expression for E₊ at that M, with the square root replaced by 1 + xs. -/
theorem positive_stretched_energy_in_breit_rabi_form (s D ge1 gn b xs : ℝ) (hs : 0 < s) (hD : 0 < D) (hge1 : 0 < ge1) (hgn : 0 < gn)
    (hb : 0 < b) (exs : xs = (ge1 + gn) * b / D) :
    s * D / (2 * s + 1) + (ge1 / 2 - s * gn) * b = (-D) / (2 * (2 * s + 1)) - gn * b * (s + 1 / 2) + D / 2 * (1 + xs) := by
  subst exs
  field_simp
  ring

/-- The energy of the stretched state M = −(s+1/2) equals the expression for E₊ at that M, with the square root replaced by the signed quantity 1 − xs. -/
theorem negative_stretched_energy_in_breit_rabi_form (s D ge1 gn b xs : ℝ) (hs : 0 < s) (hD : 0 < D) (hge1 : 0 < ge1) (hgn : 0 < gn)
    (hb : 0 < b) (exs : xs = (ge1 + gn) * b / D) :
    s * D / (2 * s + 1) - (ge1 / 2 - s * gn) * b = (-D) / (2 * (2 * s + 1)) + gn * b * (s + 1 / 2) + D / 2 * (1 - xs) := by
  subst exs
  field_simp
  ring

/-- The derivative of E₊ with respect to the field b at b = 0 is gFp·M, where gFp = ge1/(2s+1) − gn·2s/(2s+1). -/
theorem upper_level_slope_at_zero_field (s M D ge1 gn gFp : ℝ) (hs : 0 < s) (hM : 0 < M) (hD : 0 < D) (hge1 : 0 < ge1)
    (hgn : 0 < gn) (egFp : gFp = ge1 / (2 * s + 1) - gn * (2 * s) / (2 * s + 1)) :
    deriv (fun b ↦ (-D) / (2 * (2 * s + 1)) - gn * b * M + D / 2 * √(1 + 4 * M * ((ge1 + gn) * b / D) / (2 * s + 1) + ((ge1 + gn) * b / D) ^ 2)) 0 = gFp * M := by
  subst egFp
  have hder : HasDerivAt (fun b ↦ (-D) / (2 * (2 * s + 1)) - gn * b * M + D / 2 * √(1 + 4 * M * ((ge1 + gn) * b / D) / (2 * s + 1) + ((ge1 + gn) * b / D) ^ 2)) _ 0 :=
    ((((hasDerivAt_id' _).const_mul gn).mul_const M).const_sub ((-D) / (2 * (2 * s + 1)))).fun_add (((((((((hasDerivAt_id' _).const_mul (ge1 + gn)).div_const D).const_mul (4 * M)).div_const (2 * s + 1)).const_add 1).fun_add ((((hasDerivAt_id' _).const_mul (ge1 + gn)).div_const D).fun_pow 2)).sqrt (by positivity)).const_mul (D / 2))
  rw [hder.deriv]
  grind

/-- The derivative of E₋ with respect to the field b at b = 0 is gFm·M, where gFm = −ge1/(2s+1) − gn·(2s+2)/(2s+1). -/
theorem lower_level_slope_at_zero_field (s M D ge1 gn gFm : ℝ) (hs : 0 < s) (hM : 0 < M) (hD : 0 < D) (hge1 : 0 < ge1)
    (hgn : 0 < gn) (egFm : gFm = (-ge1) / (2 * s + 1) - gn * (2 * s + 2) / (2 * s + 1)) :
    deriv (fun b ↦ (-D) / (2 * (2 * s + 1)) - gn * b * M - D / 2 * √(1 + 4 * M * ((ge1 + gn) * b / D) / (2 * s + 1) + ((ge1 + gn) * b / D) ^ 2)) 0 = gFm * M := by
  subst egFm
  have hder : HasDerivAt (fun b ↦ (-D) / (2 * (2 * s + 1)) - gn * b * M - D / 2 * √(1 + 4 * M * ((ge1 + gn) * b / D) / (2 * s + 1) + ((ge1 + gn) * b / D) ^ 2)) _ 0 :=
    ((((hasDerivAt_id' _).const_mul gn).mul_const M).const_sub ((-D) / (2 * (2 * s + 1)))).fun_sub (((((((((hasDerivAt_id' _).const_mul (ge1 + gn)).div_const D).const_mul (4 * M)).div_const (2 * s + 1)).const_add 1).fun_add ((((hasDerivAt_id' _).const_mul (ge1 + gn)).div_const D).fun_pow 2)).sqrt (by positivity)).const_mul (D / 2))
  rw [hder.deriv]
  grind

end BreitRabiLevelsOfAHydrogen
